import Mathlib

/-!
# Slurry film under a tilted wafer co-rotating with its polishing pad

A rigid wafer of radius Ra spins above a flat polishing pad; both turn at rate w in the same sense, their axes dd apart. Between them, Newtonian slurry of viscosity mu flows without slip in the lubrication limit. Coordinates x, y start at the wafer centre, x pointing away from the pad's axis. The steady gap is Hh = H0 + zf, with central gap H0, slopes sx, sy and zf = sx·x + sy·y. Along one horizontal direction, Gp is the pressure gradient, Ua the pad velocity and Ub the wafer velocity. The point (xr, yr) mirrors (x, y) in the line through the centre along (sx, sy). To first order in tilt, p1 is the film pressure, p1V its part from uniform sliding, and p1w its part from the variation of the entrainment (mean surface) velocity. The theorems take all independent variables positive.
-/

open Real

namespace SlurryFilmUnderATiltedWafer

/-- At the pad, height z = 0, the slurry velocity profile Gp·z(z − Hh)/(2·mu) + Ua + (Ub − Ua)·z/Hh equals the pad velocity Ua. -/
theorem velocity_profile_matches_pad_velocity (mu Gp Ua Ub Hh : ℝ) (hmu : 0 < mu) (hGp : 0 < Gp) (hUa : 0 < Ua) (hUb : 0 < Ub)
    (hHh : 0 < Hh) :
    Gp * 0 * (0 - Hh) / (2 * mu) + Ua + (Ub - Ua) * 0 / Hh = Ua := by
  ring

/-- At the wafer face, height z = Hh, the slurry velocity profile Gp·z(z − Hh)/(2·mu) + Ua + (Ub − Ua)·z/Hh equals the wafer velocity Ub. -/
theorem velocity_profile_matches_wafer_velocity (mu Gp Ua Ub Hh : ℝ) (hmu : 0 < mu) (hGp : 0 < Gp) (hUa : 0 < Ua) (hUb : 0 < Ub)
    (hHh : 0 < Hh) :
    Gp * Hh * (Hh - Hh) / (2 * mu) + Ua + (Ub - Ua) * Hh / Hh = Ub := by
  field_simp
  ring

/-- Reflection in the line through the wafer centre along the slope vector leaves the tilt's contribution to the gap, zf = sx·x + sy·y, unchanged. -/
theorem reflection_preserves_tilt_height (x y sx sy zf xr yr : ℝ) (hx : 0 < x) (hy : 0 < y) (hsx : 0 < sx) (hsy : 0 < sy)
    (ezf : zf = sx * x + sy * y) (exr : xr = 2 * zf * sx / (sx ^ 2 + sy ^ 2) - x)
    (eyr : yr = 2 * zf * sy / (sx ^ 2 + sy ^ 2) - y) :
    sx * xr + sy * yr = zf := by
  subst eyr exr ezf
  field_simp
  ring

/-- Reflection in the line through the wafer centre along the slope vector reverses the sign of sy·x − sx·y, the scalar product of the slope vector with the rotational field (−y, x). -/
theorem reflection_reverses_rotational_source (x y sx sy zf xr yr : ℝ) (hx : 0 < x) (hy : 0 < y) (hsx : 0 < sx) (hsy : 0 < sy)
    (ezf : zf = sx * x + sy * y) (exr : xr = 2 * zf * sx / (sx ^ 2 + sy ^ 2) - x)
    (eyr : yr = 2 * zf * sy / (sx ^ 2 + sy ^ 2) - y) :
    sy * xr - sx * yr = -(sy * x - sx * y) := by
  subst eyr exr ezf
  ring

/-- The first-order expressions for the sliding part p1V and the rotational part p1w add up to the first-order film pressure p1 = 3·mu·w·(Ra² − x² − y²)(sx·y − sy·(x + dd))/(2·H0³). -/
theorem sliding_and_rotational_parts_sum_to_pressure (x y sx sy H0 mu w dd Ra p1 p1V p1w : ℝ) (hx : 0 < x) (hy : 0 < y) (hsx : 0 < sx)
    (hsy : 0 < sy) (hH0 : 0 < H0) (hmu : 0 < mu) (hw : 0 < w) (hdd : 0 < dd) (hRa : 0 < Ra)
    (ep1 : p1 = 3 * mu * w * (Ra ^ 2 - x ^ 2 - y ^ 2) * (sx * y - sy * (x + dd)) / (2 * H0 ^ 3))
    (ep1V : p1V = (-3) * mu * w * dd * sy * (Ra ^ 2 - x ^ 2 - y ^ 2) / (2 * H0 ^ 3))
    (ep1w : p1w = 3 * mu * w * (sx * y - sy * x) * (Ra ^ 2 - x ^ 2 - y ^ 2) / (2 * H0 ^ 3)) :
    p1V + p1w = p1 := by
  subst ep1w ep1V ep1
  ring

/-- The factor (Ra² − x²)(x + dd), which gives the shape of the first-order pressure on the diameter y = 0, has the derivative −(3x² + 2·dd·x − Ra²) with respect to x. -/
theorem deriv_of_pressure_shape_along_diameter (x dd Ra : ℝ) (hx : 0 < x) (hdd : 0 < dd) (hRa : 0 < Ra) :
    deriv (fun x ↦ (Ra ^ 2 - x ^ 2) * (x + dd)) x = -(3 * x ^ 2 + 2 * dd * x - Ra ^ 2) := by
  have hder : HasDerivAt (fun x ↦ (Ra ^ 2 - x ^ 2) * (x + dd)) _ x :=
    (((hasDerivAt_id' _).fun_pow 2).const_sub (Ra ^ 2)).fun_mul ((hasDerivAt_id' _).add_const dd)
  rw [hder.deriv]
  ring

end SlurryFilmUnderATiltedWafer
